import Mathlib

/-!
# Hückel–Hubbard model of ethylene: interaction energy, hopping derivative and charge stiffness

The π system of ethylene is modelled by two electrons in two orthonormal orbitals, one per carbon atom, with hopping w > 0 (matrix element −w) and on-site repulsion u > 0. The spin-summed density matrix has diagonal elements 1 ± q, where q is the charge moved to atom 1, and off-diagonal element x, the bond order; sx = √(1 − x²).

The following expressions are taken as given. The interaction energy, minimised over real singlets at fixed density matrix, is W(x, q) = u[1 − x²(1 + √(1 − x² − q²))/(2(x² + q²))]. The charge stiffness Ks = u[1/(1 − sx) + 1/(2·sx)] is the coefficient in W(x, q) = W(x, 0) + ½·Ks·q² + O(q⁴). With both site energies zero, the ground-state energy is (u − Os)/2 and the ground-state bond order is 4w/Os, where Os = √(u² + 16w²).
-/

open Real

namespace HCkelHubbardModelOfEthylene

/-- For positive bond order x and no charge transfer (q = 0), the expression for the interaction energy W reduces to u(1 − sx)/2. -/
theorem interaction_energy_at_zero_charge_transfer (x u sx : ℝ) (hx : 0 < x) (hu : 0 < u) (hne : 2 * (x ^ 2 + 0 ^ 2) ≠ 0)
    (esx : sx = √(1 - x ^ 2)) :
    u * (1 - x ^ 2 * (1 + √(1 - x ^ 2 - 0 ^ 2)) / (2 * (x ^ 2 + 0 ^ 2))) = u * (1 - sx) / 2 := by
  subst esx
  field_simp
  ring

/-- At fixed repulsion u, the derivative of the ground-state energy (u − √(u² + 16w²))/2 with respect to the hopping w is −2 times the ground-state bond order 4w/Os. -/
theorem energy_hopping_derivative_eq_neg_two_bond_order (u w Os : ℝ) (hu : 0 < u) (hw : 0 < w) (eOs : Os = √(u ^ 2 + 16 * w ^ 2)) :
    deriv (fun w ↦ (u - √(u ^ 2 + 16 * w ^ 2)) / 2) w = (-2) * (4 * w / Os) := by
  subst eOs
  have hder : HasDerivAt (fun w ↦ (u - √(u ^ 2 + 16 * w ^ 2)) / 2) _ w :=
    ((((((hasDerivAt_id' _).fun_pow 2).const_mul 16).const_add (u ^ 2)).sqrt (by positivity)).const_sub u).div_const 2
  rw [hder.deriv]
  ring

/-- For sx different from 0 and 1, the charge stiffness Ks = u[1/(1 − sx) + 1/(2·sx)] equals u(1 + sx)/(2·sx·(1 − sx)). -/
theorem charge_stiffness_as_single_fraction (x u sx Ks : ℝ) (hx : 0 < x) (hu : 0 < u) (hne : 1 - sx ≠ 0) (hne1 : 2 * sx ≠ 0)
    (hne2 : 2 * sx * (1 - sx) ≠ 0) (esx : sx = √(1 - x ^ 2))
    (eKs : Ks = u * (1 / (1 - sx) + 1 / (2 * sx))) :
    Ks = u * (1 + sx) / (2 * sx * (1 - sx)) := by
  subst eKs esx
  grind

end HCkelHubbardModelOfEthylene
